import Mathlib

/-!
# Quantum noise in travelling-wave second-harmonic generation

Coherent light of photon flux N generates its second harmonic in a lossless, phase-matched crystal; vacuum enters at the harmonic frequency. The scaled depth is z = g√(N/2)·x (coupling g, depth x). The mean fields of fundamental and harmonic, in units of √N and √(N/2), obey du₁/dz = −u₁u₂ and du₂/dz = u₁², giving u₁ = s = sech z and u₂ = t = tanh z. The pair (f1, f2) is a family of solutions with constants A and k.

Fluctuations are linearised. The matrix with rows (m11, m12) and (m21, m22) maps input to output amplitude quadratures (1: fundamental, 2: harmonic). The inputs are independent with unit variance. V1 and V2 are the output amplitude variances in shot-noise units. The corresponding phase-quadrature matrix has second row (√2·t, k22), and the fundamental's phase variance is V2/s².
-/

open Real

namespace QuantumNoiseInTravellingWaveSecond

/-- For z > 0, the derivative of sech z with respect to z is −sech z · tanh z, which is the mean-field equation of the fundamental. -/
theorem fundamental_mean_field_equation (z s t : ℝ) (hz : 0 < z) (es : s = 1 / cosh z) (et : t = tanh z) :
    deriv (fun z ↦ 1 / cosh z) z = (-s) * t := by
  subst et es
  have hder : HasDerivAt (fun z ↦ 1 / cosh z) _ z :=
    (hasDerivAt_const _ 1).fun_div (hasDerivAt_id' _).cosh (by positivity)
  rw [hder.deriv]
  simp only [Real.sinh_eq, Real.cosh_eq, Real.tanh_eq_sinh_div_cosh]
  field_simp
  ring

/-- For positive z, A and k, the fields f1 = A sech(Az + k) and f2 = A tanh(Az + k) satisfy the fundamental's mean-field equation df1/dz = −f1·f2. -/
theorem family_satisfies_fundamental_mean_field_equation (z A k f1 f2 : ℝ) (hz : 0 < z) (hA : 0 < A) (hk : 0 < k)
    (ef1 : f1 = A / cosh (A * z + k)) (ef2 : f2 = A * tanh (A * z + k)) :
    deriv (fun z ↦ A / cosh (A * z + k)) z = (-f1) * f2 := by
  subst ef2 ef1
  have hder : HasDerivAt (fun z ↦ A / cosh (A * z + k)) _ z :=
    (hasDerivAt_const _ A).fun_div (((hasDerivAt_id' _).const_mul A).add_const k).cosh (by positivity)
  rw [hder.deriv]
  simp only [Real.sinh_eq, Real.cosh_eq, Real.tanh_eq_sinh_div_cosh]
  field_simp
  ring

/-- The elements m12 = −√2·st and m22 = s² satisfy s·m12 + √2·t·m22 = 0. This combination is the coefficient of the incoming harmonic vacuum noise in the first-order fluctuation of the fundamental flux plus twice the harmonic flux. -/
theorem harmonic_vacuum_cancels_in_conserved_flux (z s t m12 m22 : ℝ) (hz : 0 < z) (es : s = 1 / cosh z) (et : t = tanh z)
    (em12 : m12 = (-√2) * s * t) (em22 : m22 = s ^ 2) :
    s * m12 + √2 * t * m22 = 0 := by
  subst em22 em12 et es
  ring

/-- The squares of m11 = s(1 − zt) and m12 = −√2·st add up to the fundamental's amplitude variance V1 = s²[(1 − zt)² + 2t²]. -/
theorem fundamental_amplitude_variance_eq_row_sum_of_squares (z s t V1 m11 m12 : ℝ) (hz : 0 < z) (es : s = 1 / cosh z) (et : t = tanh z)
    (eV1 : V1 = s ^ 2 * ((1 - z * t) ^ 2 + 2 * t ^ 2)) (em11 : m11 = s * (1 - z * t))
    (em12 : m12 = (-√2) * s * t) :
    m11 ^ 2 + m12 ^ 2 = V1 := by
  subst em12 em11 eV1 et es
  grind

/-- The squares of m21 = (t + zs²)/√2 and m22 = s² add up to the harmonic's amplitude variance V2 = s⁴ + (t + zs²)²/2. -/
theorem harmonic_amplitude_variance_eq_row_sum_of_squares (z s t V2 m21 m22 : ℝ) (hz : 0 < z) (es : s = 1 / cosh z) (et : t = tanh z)
    (eV2 : V2 = s ^ 4 + (t + z * s ^ 2) ^ 2 / 2) (em21 : m21 = (t + z * s ^ 2) / √2)
    (em22 : m22 = s ^ 2) :
    m21 ^ 2 + m22 ^ 2 = V2 := by
  subst em22 em21 eV2 et es
  field_simp
  rw [Real.sq_sqrt (by positivity)]
  ring

/-- The fundamental's phase variance V2/s², divided by its scaled mean flux s², equals 1 + (sinh z · cosh z + z)²/2. -/
theorem fundamental_phase_variance_over_mean_flux (z s t V2 : ℝ) (hz : 0 < z) (es : s = 1 / cosh z) (et : t = tanh z)
    (eV2 : V2 = s ^ 4 + (t + z * s ^ 2) ^ 2 / 2) :
    V2 / s ^ 4 = 1 + (sinh z * cosh z + z) ^ 2 / 2 := by
  subst eV2 et es
  rw [Real.tanh_eq_sinh_div_cosh]
  field_simp

end QuantumNoiseInTravellingWaveSecond
